import Mathlib

/-!
# Gibbs energy of metal deposition on silicon and the Nernst potential

Metal ions, such as Ag⁺ in buffered HF, deposit on silicon by Mᶻ⁺ + z e⁻ → M at constant temperature and pressure. The deposit is pure bulk metal of unit activity and shares the silicon's Fermi level.

Rg is the gas constant, Tk the temperature, Fa the Faraday constant, zz the ion's charge number and aa its activity, all positive. muM, muI, muH2 and muH are the standard molar chemical potentials of metal, ion, H₂ and H⁺; ph is the solution's inner potential. Es is the silicon's potential and E0s = (muI − muM + zz·(muH2/2 − muH))/(zz·Fa) the metal's standard reduction potential, both against the standard hydrogen electrode.

The molar electrochemical potentials of ion and electron are taken as muIon = muI + Rg·Tk·ln(aa) + zz·Fa·ph and muEl = muH2/2 − muH − Fa·ph − Fa·Es. The Gibbs energy per mole deposited is dGs = muM − muIon − zz·muEl.
-/

open Real

namespace GibbsEnergyOfMetalDepositionOn

/-- The Gibbs energy per mole deposited equals zz·Fa·(Es − E0s) − Rg·Tk·ln(aa). The inner potential of the solution cancels. -/
theorem deposition_gibbs_energy_from_potential_and_activity (Rg Tk Fa zz aa muM muI muH2 muH ph Es E0s muEl muIon dGs : ℝ) (hRg : 0 < Rg)
    (hTk : 0 < Tk) (hFa : 0 < Fa) (hzz : 0 < zz) (haa : 0 < aa)
    (eE0s : E0s = (muI - muM + zz * (muH2 / 2 - muH)) / (zz * Fa))
    (emuEl : muEl = muH2 / 2 - muH - Fa * ph - Fa * Es)
    (emuIon : muIon = muI + Rg * Tk * log aa + zz * Fa * ph)
    (edGs : dGs = muM - muIon - zz * muEl) :
    dGs = zz * Fa * (Es - E0s) - Rg * Tk * log aa := by
  subst edGs emuIon emuEl eE0s
  field_simp
  ring

/-- At fixed ion activity, the derivative of the Gibbs energy per mole deposited with respect to the silicon's potential Es is zz·Fa. -/
theorem deposition_gibbs_energy_deriv_wrt_silicon_potential (Rg Tk Fa zz aa muM muI muH2 muH ph Es : ℝ) (hRg : 0 < Rg) (hTk : 0 < Tk) (hFa : 0 < Fa)
    (hzz : 0 < zz) (haa : 0 < aa) :
    deriv (fun Es ↦ muM - (muI + Rg * Tk * log aa + zz * Fa * ph) - zz * (muH2 / 2 - muH - Fa * ph - Fa * Es)) Es = zz * Fa := by
  have hder : HasDerivAt (fun Es ↦ muM - (muI + Rg * Tk * log aa + zz * Fa * ph) - zz * (muH2 / 2 - muH - Fa * ph - Fa * Es)) _ Es :=
    ((((hasDerivAt_id' _).const_mul Fa).const_sub (muH2 / 2 - muH - Fa * ph)).const_mul zz).const_sub (muM - (muI + Rg * Tk * log aa + zz * Fa * ph))
  rw [hder.deriv]
  ring

/-- At fixed silicon potential, the derivative of the Gibbs energy per mole deposited with respect to the ion activity aa is −Rg·Tk/aa. -/
theorem deposition_gibbs_energy_deriv_wrt_ion_activity (Rg Tk Fa zz aa muM muI muH2 muH ph Es : ℝ) (hRg : 0 < Rg) (hTk : 0 < Tk) (hFa : 0 < Fa)
    (hzz : 0 < zz) (haa : 0 < aa) :
    deriv (fun aa ↦ muM - (muI + Rg * Tk * log aa + zz * Fa * ph) - zz * (muH2 / 2 - muH - Fa * ph - Fa * Es)) aa = (-Rg) * Tk / aa := by
  have hder : HasDerivAt (fun aa ↦ muM - (muI + Rg * Tk * log aa + zz * Fa * ph) - zz * (muH2 / 2 - muH - Fa * ph - Fa * Es)) _ aa :=
    ((((((hasDerivAt_id' _).log (by positivity)).const_mul (Rg * Tk)).const_add muI).add_const (zz * Fa * ph)).const_sub muM).sub_const (zz * (muH2 / 2 - muH - Fa * ph - Fa * Es))
  rw [hder.deriv]
  ring

/-- With the silicon at the Nernst potential E0s + Rg·Tk·ln(aa)/(zz·Fa), the electrochemical potential of the ion plus zz times that of the electron equals the chemical potential of the metal. -/
theorem electrochemical_potentials_balance_at_nernst_potential (Rg Tk Fa zz aa muM muI muH2 muH ph E0s : ℝ) (hRg : 0 < Rg) (hTk : 0 < Tk) (hFa : 0 < Fa)
    (hzz : 0 < zz) (haa : 0 < aa)
    (eE0s : E0s = (muI - muM + zz * (muH2 / 2 - muH)) / (zz * Fa)) :
    muI + Rg * Tk * log aa + zz * Fa * ph + zz * (muH2 / 2 - muH - Fa * ph - Fa * (E0s + Rg * Tk * log aa / (zz * Fa))) = muM := by
  subst eE0s
  field_simp
  ring

end GibbsEnergyOfMetalDepositionOn
